import Mathlib

/-!
# Entropy and enthalpy of electron–hole pair formation for a Varshni band gap

A semiconductor at constant pressure and temperature T holds dilute electrons and holes in parabolic bands with temperature-independent masses. Its band gap is the Gibbs energy for forming an electron–hole pair at the band edges, and is taken in the Varshni form EgT = E0 − a·T²/(T + b). Here E0 is the gap at zero temperature, and a and b are positive constants. ST and HT are the entropy and enthalpy of pair formation at the edges, without carrier motion. kk is the Boltzmann constant, and C·T³ is the product of the two effective densities of states.

The last theorem concerns a harmonic lattice mode of mass M whose angular frequency changes from w to w2, with its normal coordinate and equilibrium position unchanged. There hb is the reduced Planck constant and nn is the mean phonon number at frequency w plus one half.
-/

open Real

namespace EntropyAndEnthalpyOfElectronHole

/-- For the Varshni gap, minus the temperature derivative of the gap equals the pair-formation entropy a·T·(T + 2b)/(T + b)². -/
theorem varshni_pair_entropy_eq_neg_deriv_gap (T E0 a b ST : ℝ) (hT : 0 < T) (hE0 : 0 < E0) (ha : 0 < a) (hb : 0 < b)
    (eST : ST = a * T * (T + 2 * b) / (T + b) ^ 2) :
    -deriv (fun T ↦ E0 - a * T ^ 2 / (T + b)) T = ST := by
  subst eST
  have hder : HasDerivAt (fun T ↦ E0 - a * T ^ 2 / (T + b)) _ T :=
    ((((hasDerivAt_id' _).fun_pow 2).const_mul a).fun_div ((hasDerivAt_id' _).add_const b) (by positivity)).const_sub E0
  rw [hder.deriv]
  ring

/-- The temperature derivative of the pair-formation enthalpy is 2a·b²·T/(T + b)³. -/
theorem deriv_varshni_pair_enthalpy (T E0 a b : ℝ) (hT : 0 < T) (hE0 : 0 < E0) (ha : 0 < a) (hb : 0 < b) :
    deriv (fun T ↦ E0 + a * b * T ^ 2 / (T + b) ^ 2) T = 2 * a * b ^ 2 * T / (T + b) ^ 3 := by
  have hder : HasDerivAt (fun T ↦ E0 + a * b * T ^ 2 / (T + b) ^ 2) _ T :=
    ((((hasDerivAt_id' _).fun_pow 2).const_mul (a * b)).fun_div (((hasDerivAt_id' _).add_const b).fun_pow 2) (by positivity)).const_add E0
  rw [hder.deriv]
  field_simp
  ring

/-- The thermal mean, over the original mode, of the potential energy added by the frequency change has the derivative hb·nn with respect to the new frequency w2, taken at w2 = w. -/
theorem deriv_mean_added_potential_energy_at_initial_frequency (hb w M nn : ℝ) (hhb : 0 < hb) (hw : 0 < w) (hM : 0 < M) (hnn : 0 < nn) :
    deriv (fun w2 ↦ M * (w2 ^ 2 - w ^ 2) / 2 * hb / (M * w) * nn) w = hb * nn := by
  have hder : HasDerivAt (fun w2 ↦ M * (w2 ^ 2 - w ^ 2) / 2 * hb / (M * w) * nn) _ w :=
    (((((((hasDerivAt_id' _).fun_pow 2).sub_const (w ^ 2)).const_mul M).div_const 2).mul_const hb).div_const (M * w)).mul_const nn
  rw [hder.deriv]
  field_simp
  ring

end EntropyAndEnthalpyOfElectronHole
